import Mathlib

/-!
# Bethe stopping power of electrons with exchange: steps of the derivation

A nonrelativistic electron (mass ms, speed vs, kinetic energy E = Es = ms·vs²/2) loses energy in a target with ne electrons per unit volume. Units are Gaussian; hb is ħ and e2s the squared elementary charge. The stopping power is C = 2π·e2s²·ne/E times a logarithm. Close collisions involve a free electron at rest, with spin weights 1/4 (singlet) and 3/4 (triplet), relative wave number k = ms·vs/(2·hb) and η = e2s/(hb·vs) ≪ 1.

In Born scattering, hb·q is the momentum transfer and pp the projectile's final momentum. In the Møller theorems, w is the fraction of E lost; in the exchange theorems, w is the cosine of the centre-of-mass scattering angle. For far collisions the target is a dielectric: om is the angular frequency, w0 a resonance frequency, wp the plasma frequency. The variable y is k times the impact parameter b.
-/

open Real

namespace BetheStoppingPowerOfElectronsWith

/-- With initial momentum p = √(2·ms·Es), the product of the flux ratio pp/p, the squared Coulomb Born amplitude and the solid angle per unit q equals (π·e2s²/Es)·(dQ/dq)/Q², where Q = hb²·q²/(2·ms) is the recoil energy. -/
theorem born_cross_section_factor_in_recoil_energy (q hb ms e2s Es pp : ℝ) (hq : 0 < q) (hhb : 0 < hb) (hms : 0 < ms) (he2s : 0 < e2s)
    (hEs : 0 < Es) (hpp : 0 < pp) :
    pp / √(2 * ms * Es) * (2 * ms * e2s / (hb ^ 2 * q ^ 2)) ^ 2 * 2 * π * hb ^ 2 * q / (√(2 * ms * Es) * pp) = π * e2s ^ 2 / Es * deriv (fun q ↦ hb ^ 2 * q ^ 2 / (2 * ms)) q / (hb ^ 2 * q ^ 2 / (2 * ms)) ^ 2 := by
  have hder : HasDerivAt (fun q ↦ hb ^ 2 * q ^ 2 / (2 * ms)) _ q :=
    (((hasDerivAt_id' _).fun_pow 2).const_mul (hb ^ 2)).div_const (2 * ms)
  rw [hder.deriv]
  field_simp
  rw [Real.sq_sqrt (by positivity)]
  ring

/-- Take direct and exchange amplitudes 1/(2w) and 1/(2(1 − w)), in units of −e2s/E. Then 4π times the spin average of their squared sum (singlet) and squared difference (triplet) is π times the Møller bracket 1/w² + 1/(1 − w)² − 1/(w(1 − w)). -/
theorem moller_bracket_from_spin_average (w : ℝ) (hw : 0 < w) (hne : 2 * (1 - w) ≠ 0) (hne1 : (1 - w) ^ 2 ≠ 0)
    (hne2 : w * (1 - w) ≠ 0) :
    4 * π * (1 / 4 * (1 / (2 * w) + 1 / (2 * (1 - w))) ^ 2 + 3 / 4 * (1 / (2 * w) - 1 / (2 * (1 - w))) ^ 2) = π * (1 / w ^ 2 + 1 / (1 - w) ^ 2 - 1 / (w * (1 - w))) := by
  grind

/-- The Møller bracket multiplied by the fractional energy loss w equals 1/w + 1/(1 − w)² − 2/(1 − w), the integrand of the hard-collision stopping power. -/
theorem moller_bracket_weighted_by_energy_loss (w : ℝ) (hw : 0 < w) (hne : (1 - w) ^ 2 ≠ 0) (hne1 : w * (1 - w) ≠ 0) (hne2 : 1 - w ≠ 0) :
    w * (1 / w ^ 2 + 1 / (1 - w) ^ 2 - 1 / (w * (1 - w))) = 1 / w + 1 / (1 - w) ^ 2 - 2 / (1 - w) := by
  field_simp
  ring

/-- The derivative of ln w + 1/(1 − w) + 2 ln(1 − w) with respect to w is the hard-collision integrand 1/w + 1/(1 − w)² − 2/(1 − w). -/
theorem moller_loss_integrand_antiderivative (w : ℝ) (hw : 0 < w) (hne : 1 - w ≠ 0) (hne1 : (1 - w) ^ 2 ≠ 0) :
    deriv (fun w ↦ log w + 1 / (1 - w) + 2 * log (1 - w)) w = 1 / w + 1 / (1 - w) ^ 2 - 2 / (1 - w) := by
  have hder : HasDerivAt (fun w ↦ log w + 1 / (1 - w) + 2 * log (1 - w)) _ w :=
    (((hasDerivAt_id' _).log (by positivity)).fun_add ((hasDerivAt_const _ 1).fun_div ((hasDerivAt_id' _).const_sub 1) hne)).fun_add ((((hasDerivAt_id' _).const_sub 1).log hne).const_mul 2)
  rw [hder.deriv]
  ring

/-- The factor 1/(4π²) of the absorbed energy, the factor 4·e2s·om²/vs⁴ of the squared field and the factor 2π·vs²/om² from changing the area element 2πb db to the variable u = om·b/vs multiply to 2·e2s/(π·vs²), independent of frequency. -/
theorem far_collision_prefactor (e2s vs om : ℝ) (he2s : 0 < e2s) (hvs : 0 < vs) (hom : 0 < om) :
    1 / (4 * π ^ 2) * (4 * e2s * om ^ 2 / vs ^ 4) * (2 * π * vs ^ 2 / om ^ 2) = 2 * e2s / (π * vs ^ 2) := by
  field_simp

/-- The far-collision prefactor 2·e2s/(π·vs²) times the f-sum value (π/2)·wp², with wp² = 4π·ne·e2s/ms, equals the stopping prefactor C. -/
theorem far_collision_prefactor_times_f_sum_eq_stopping_prefactor (ms e2s vs ne : ℝ) (hms : 0 < ms) (he2s : 0 < e2s) (hvs : 0 < vs) (hne : 0 < ne) :
    2 * e2s / (π * vs ^ 2) * (π / 2) * (4 * π * ne * e2s / ms) = 2 * π * e2s ^ 2 * ne / (ms * vs ^ 2 / 2) := by
  field_simp
  ring

/-- The prefactor ne·2πE·η²/k² of the partial-wave sum for the energy loss in near collisions equals the stopping prefactor C. -/
theorem near_collision_prefactor_eq_stopping_prefactor (hb ms e2s vs ne : ℝ) (hhb : 0 < hb) (hms : 0 < ms) (he2s : 0 < e2s) (hvs : 0 < vs)
    (hne : 0 < ne) :
    ne * 2 * π * (ms * vs ^ 2 / 2) * (e2s / (hb * vs)) ^ 2 / (ms * vs / (2 * hb)) ^ 2 = 2 * π * e2s ^ 2 * ne / (ms * vs ^ 2 / 2) := by
  field_simp

/-- At impact parameter b = y/k, the scaled distance u = om·b/vs equals y divided by the energy ratio E/(hb·om). -/
theorem scaled_impact_parameter_in_terms_of_energy_ratio (hb ms vs om y : ℝ) (hhb : 0 < hb) (hms : 0 < ms) (hvs : 0 < vs) (hom : 0 < om)
    (hy : 0 < y) :
    om * (y / (ms * vs / (2 * hb))) / vs = y / (ms * vs ^ 2 / 2 / (hb * om)) := by
  field_simp

/-- Take Coulomb amplitudes 1/(1 − w) and 1/(1 + w), in units of −η/k, at a scattering-angle cosine w > 0, w ≠ 1. The spin average of their squared sum (singlet) and squared difference (triplet) is (1 + 3w²)/(1 − w²)². -/
theorem exchange_spin_averaged_angular_distribution (w : ℝ) (hw : 0 < w) (hne : 1 - w ≠ 0) (hne1 : (1 - w ^ 2) ^ 2 ≠ 0) :
    1 / 4 * (1 / (1 - w) + 1 / (1 + w)) ^ 2 + 3 / 4 * (1 / (1 - w) - 1 / (1 + w)) ^ 2 = (1 + 3 * w ^ 2) / (1 - w ^ 2) ^ 2 := by
  grind

/-- At a scattering-angle cosine w > 0, w ≠ 1, the energy-loss integrand with exchange, (1 + 3w²)/((1 − w)(1 + w)²), minus that for distinguishable electrons, 1/(1 − w), equals −2w/(1 + w)². -/
theorem exchange_correction_to_loss_integrand (w : ℝ) (hw : 0 < w) (hne : (1 - w) * (1 + w) ^ 2 ≠ 0) (hne1 : 1 - w ≠ 0) :
    (1 + 3 * w ^ 2) / ((1 - w) * (1 + w) ^ 2) - 1 / (1 - w) = (-2) * w / (1 + w) ^ 2 := by
  field_simp
  ring

/-- For one undamped resonance, ε = 1 + wp²/(w0² − om²), the quantity 1 − 1/ε equals wp²/(w0² + wp² − om²) wherever the denominators are nonzero. -/
theorem inverse_dielectric_function_of_single_resonance (om w0 wp : ℝ) (hom : 0 < om) (hw0 : 0 < w0) (hwp : 0 < wp)
    (hne : 1 + wp ^ 2 / (w0 ^ 2 - om ^ 2) ≠ 0) (hne1 : w0 ^ 2 - om ^ 2 ≠ 0)
    (hne2 : w0 ^ 2 + wp ^ 2 - om ^ 2 ≠ 0) :
    1 - 1 / (1 + wp ^ 2 / (w0 ^ 2 - om ^ 2)) = wp ^ 2 / (w0 ^ 2 + wp ^ 2 - om ^ 2) := by
  grind

end BetheStoppingPowerOfElectronsWith
